import Mathlib

/-!
# Stranded sites in Cl₂ adsorption on a silicon row with correlated hydrogen blocking

Cl₂ adsorbs on a partly hydrogenated Si(100) row, modelled as an infinite chain. Each adjacent empty pair fills at the same constant rate, adsorbed atoms neither move nor leave, and the initial pattern is translation invariant. The initially empty fraction of sites is ps; the rest carry H. The initial correlation coefficient of neighbouring sites is b in the first theorem, where it is the differentiation variable, and cs in the second.

The following expressions are taken as given. If n consecutive sites are initially all empty with probability ps·qⁿ⁻¹, where q = ps+b·(1−ps), the fraction of sites left bare (stranded) at saturation is ps·exp(−2q). Initially, two neighbouring sites are both empty with probability ps²+cs·ps·(1−ps), both blocked with probability (1−ps)²+cs·ps·(1−ps), and one empty and one blocked, in a given order, with probability ps·(1−ps)·(1−cs).
-/

open Real

namespace StrandedSitesInClAdsorptionOn

/-- At a fixed initially empty fraction ps > 0, the derivative of the stranded fraction ps·exp(−2(ps+b·(1−ps))) with respect to the correlation coefficient b, taken at b = 0, is −2·ps·(1−ps)·exp(−2·ps). -/
theorem stranded_fraction_slope_at_zero_correlation (ps : ℝ) (hps : 0 < ps) :
    deriv (fun b ↦ ps * exp ((-2) * (ps + b * (1 - ps)))) 0 = (-2) * ps * (1 - ps) * exp ((-2) * ps) := by
  have hder : HasDerivAt (fun b ↦ ps * exp ((-2) * (ps + b * (1 - ps)))) _ 0 :=
    ((((hasDerivAt_id' _).mul_const (1 - ps)).const_add ps).const_mul (-2)).exp.const_mul ps
  rw [hder.deriv]
  ring

/-- For positive ps and cs, the product of the empty–empty and blocked–blocked probabilities of two neighbouring sites, minus the square of the empty–blocked probability, equals cs·ps·(1−ps). -/
theorem neighbour_pair_probability_determinant (ps cs : ℝ) (hps : 0 < ps) (hcs : 0 < cs) :
    (ps ^ 2 + cs * ps * (1 - ps)) * ((1 - ps) ^ 2 + cs * ps * (1 - ps)) - (ps * (1 - ps) * (1 - cs)) ^ 2 = cs * ps * (1 - ps) := by
  ring

end StrandedSitesInClAdsorptionOn
